import Mathlib

/-!
# Logarithmic width of a clamped single-event transient: calculus steps

A particle strike draws the current I(t) = (Q/τ)·exp(−t/τ) from a logic gate's output node of constant capacitance C. Below the supply voltage a pull-up feeds a constant current I_d; a memoryless clamp keeps the node from going below ground. For Q > τ·I_d, I exceeds I_d during the overdriven interval w = τ·ln(Q/(τ·I_d)).

A clamped node is released at t = w. With z = (t−w)/τ, its voltage V recovers as C·V = τ·I_d·g(z), where g(z) = z−1+exp(−z). The auxiliary function k(z) = (2+z)·g(z)−z² serves to bound the recovery time.

The symbol ap = Q/(τ·I_d) is the peak current and j a current level, both in units of I_d. The symbols tp, Qp and Ip are the collection time τ, the collected charge Q and the drive I_d. The function log is the natural logarithm.
-/

open Real

namespace LogarithmicWidthOfAClampedSingle

/-- For z > 0, the auxiliary function k(z) = (2+z)·g(z) − z² of the recovery edge g(z) = z − 1 + exp(−z) equals z − 2 + (2+z)·exp(−z). -/
theorem recovery_auxiliary_function_expanded (z : ℝ) (hz : 0 < z) :
    (2 + z) * (z - 1 + exp (-z)) - z ^ 2 = z - 2 + (2 + z) * exp (-z) := by
  ring

/-- For z > 0, the derivative of k(z) = z − 2 + (2+z)·exp(−z) with respect to the scaled time z is 1 − (1+z)·exp(−z). -/
theorem deriv_recovery_auxiliary_function (z : ℝ) (hz : 0 < z) :
    deriv (fun z ↦ z - 2 + (2 + z) * exp (-z)) z = 1 - (1 + z) * exp (-z) := by
  have hder : HasDerivAt (fun z ↦ z - 2 + (2 + z) * exp (-z)) _ z :=
    ((hasDerivAt_id' _).sub_const 2).fun_add (((hasDerivAt_id' _).const_add 2).fun_mul (hasDerivAt_id' _).fun_neg.exp)
  rw [hder.deriv]
  ring

/-- For positive ap and j, the function j·ln(ap/j) + j is an antiderivative in j of ln(ap/j). For j < ap, the latter is the time, in units of τ, that the collection current spends above the level j. -/
theorem antiderivative_of_time_above_level (ap j : ℝ) (hap : 0 < ap) (hj : 0 < j) :
    deriv (fun j ↦ j * log (ap / j) + j) j = log (ap / j) := by
  have hder : HasDerivAt (fun j ↦ j * log (ap / j) + j) _ j :=
    ((hasDerivAt_id' _).fun_mul (((hasDerivAt_const _ ap).fun_div (hasDerivAt_id' _) (by positivity)).log (by positivity))).fun_add (hasDerivAt_id' _)
  rw [hder.deriv]
  field_simp
  ring

/-- For positive Q, τ and I_d, the expression τ·ln(Q/(τ·I_d)) for the overdriven interval has the derivative ln(Q/(τ·I_d)) − 1 with respect to the collection time τ, at fixed charge and drive. -/
theorem deriv_overdriven_interval_wrt_collection_time (tp Qp Ip : ℝ) (htp : 0 < tp) (hQp : 0 < Qp) (hIp : 0 < Ip) :
    deriv (fun tp ↦ tp * log (Qp / (tp * Ip))) tp = log (Qp / (tp * Ip)) - 1 := by
  have hder : HasDerivAt (fun tp ↦ tp * log (Qp / (tp * Ip))) _ tp :=
    (hasDerivAt_id' _).fun_mul (((hasDerivAt_const _ Qp).fun_div ((hasDerivAt_id' _).mul_const Ip) (by positivity)).log (by positivity))
  rw [hder.deriv]
  field_simp
  ring

end LogarithmicWidthOfAClampedSingle
